import Mathlib

/-!
# Band profile and two-band tunnelling integrand in a tunnel transistor

In a tunnel transistor, electrons pass from the source valence band into the channel conduction band. The gap is g, the screening length is l, and the tunnel window d is the source valence edge minus the conduction edge deep in the channel. The bands are flat in the source. At distance x into the channel they are shifted in electron energy by −(g + d)(1 − exp(−x/l)).

For an electron at the source valence edge, let w be the conduction edge measured from the electron's energy. With a symmetric two-band dispersion, the WKB exponent is proportional to the integral of √(w(g − w))/(w + d) over w from 0 to g. The substitution w = g/(1 + t²) turns this into twice the integral of g²t²/((1 + t²)²(g + d + d t²)) over t from 0 to ∞.
-/

open Real

namespace BandProfileAndTwoBandTunnelling

/-- At the start of the channel, x = 0, the slope of the band shift is minus the total drop g + d divided by the screening length. -/
theorem band_shift_slope_at_channel_start (g d l : ℝ) (hg : 0 < g) (hd : 0 < d) (hl : 0 < l) :
    deriv (fun x ↦ (-(g + d)) * (1 - exp ((-x) / l))) 0 = (-(g + d)) / l := by
  have hder : HasDerivAt (fun x ↦ (-(g + d)) * (1 - exp ((-x) / l))) _ 0 :=
    (((hasDerivAt_id' _).fun_neg.div_const l).exp.const_sub 1).const_mul (-(g + d))
  rw [hder.deriv]
  simp
  ring

/-- For positive t, the integrand of the two-band tunnelling integral over t, without its factor 2, splits into three partial fractions. -/
theorem two_band_integrand_partial_fractions (t g d : ℝ) (ht : 0 < t) (hg : 0 < g) (hd : 0 < d) :
    g ^ 2 * t ^ 2 / ((1 + t ^ 2) ^ 2 * (g + d + d * t ^ 2)) = (g + d) / (1 + t ^ 2) - g / (1 + t ^ 2) ^ 2 - (g + d) * d / (g + d + d * t ^ 2) := by
  field_simp
  ring

end BandProfileAndTwoBandTunnelling
